# Counting the elastic constants allowed by a finite point group with a character average

We count the elastic constants that a crystal's symmetry leaves free. They are the independent parameters in the stiffness tensor $C_{ijkl}$, which gives stress from strain through $\sigma_{ij}=\sum_{kl}C_{ijkl}\,\varepsilon_{kl}$. Here it is a square matrix whose row label is the ordered pair $(i,j)$ and whose column label is $(k,l)$. In three dimensions this matrix is $9\times9$, not the $6\times6$ Voigt matrix, so no Voigt factors of 2 enter.

When the stress derives from an elastic energy, the number of free constants for a finite group $G$ of orthogonal $3\times3$ matrices $g$ is

$$\frac1{|G|}\sum_{g\in G}\frac{\chi(g)^2+\chi(g^2)}2,\qquad \chi(g)=\frac{(\operatorname{tr}g)^2+\operatorname{tr}(g^2)}2 .$$

When the stiffness of a crystal about an unstressed state is fitted to stresses computed at small strains, this is the number of unknowns left once symmetry is imposed.

## Tensors, symmetries and invariance

```lean
import Mathlib

open Matrix
open scoped Kronecker

namespace ElasticConstantCount

noncomputable section

variable {n : Type*} [Fintype n]
```

The type `n` is the finite set of values that a tensor index can take. For a crystal it has three elements.

```lean
/-- Rotation of a rank-4 tensor `C (i, j) (k, l)` by a matrix `g`, which acts on all four
indices. -/
def rotate (g : Matrix n n ℝ) :
    Matrix (n × n) (n × n) ℝ →ₗ[ℝ] Matrix (n × n) (n × n) ℝ where
  toFun C := (g ⊗ₖ g) * C * (g ⊗ₖ g)ᵀ
  map_add' A B := by rw [Matrix.mul_add, Matrix.add_mul]
  map_smul' c A := by rw [Matrix.mul_smul, Matrix.smul_mul, RingHom.id_apply]
```

`rotate g` is the linear map $C\mapsto(g\otimes g)\,C\,(g\otimes g)^T$. Despite its name, `g` may be any real square matrix.

```lean
/-- The rank-4 tensors with both minor symmetries and the major symmetry. -/
def elasticTensors (n : Type*) : Submodule ℝ (Matrix (n × n) (n × n) ℝ) where
  carrier := {C | ∀ i j k l, C (i, j) (k, l) = C (j, i) (k, l) ∧
    C (i, j) (k, l) = C (i, j) (l, k) ∧ C (i, j) (k, l) = C (k, l) (i, j)}
  zero_mem' := fun _ _ _ _ => ⟨rfl, rfl, rfl⟩
  add_mem' := fun {_ _} ha hb i j k l =>
    ⟨congrArg₂ (· + ·) (ha i j k l).1 (hb i j k l).1,
     congrArg₂ (· + ·) (ha i j k l).2.1 (hb i j k l).2.1,
     congrArg₂ (· + ·) (ha i j k l).2.2 (hb i j k l).2.2⟩
  smul_mem' := fun c _ ha i j k l =>
    ⟨congrArg (c * ·) (ha i j k l).1, congrArg (c * ·) (ha i j k l).2.1,
     congrArg (c * ·) (ha i j k l).2.2⟩
```

A `Submodule` over the reals is a linear subspace. This one contains the tensors with

$$C_{ijkl}=C_{jikl}=C_{ijlk}=C_{klij}.$$

The first two equalities are the minor symmetries, which reflect the symmetry of stress and strain. The last is the major symmetry, which holds when the stress derives from an elastic energy.

```lean
/-- The elastic tensors left unchanged by every operation `D g` of the group. -/
def invariantTensors [DecidableEq n] {G : Type*} [Group G] (D : G →* Matrix n n ℝ) :
    Submodule ℝ (Matrix (n × n) (n × n) ℝ) where
  carrier := {C | C ∈ elasticTensors n ∧ ∀ g, rotate (D g) C = C}
  zero_mem' := ⟨Submodule.zero_mem _, fun _ => map_zero _⟩
  add_mem' := fun ha hb =>
    ⟨Submodule.add_mem _ ha.1 hb.1, fun g => by rw [map_add, ha.2 g, hb.2 g]⟩
  smul_mem' := fun c _ ha =>
    ⟨Submodule.smul_mem _ c ha.1, fun g => by rw [map_smul, ha.2 g]⟩
```

The arrow in `D : G →* Matrix n n ℝ` says that $D(gh)=D(g)D(h)$ and $D(1)=1$. The subspace contains the elastic tensors that every $D(g)$ leaves unchanged. That a real crystal's stiffness is unchanged by its point group is Neumann's principle, a physical input that the theorems do not supply.

## Rotating a strain

```lean
/-- The character `χ(g) = (tr(g)² + tr(g²))/2` of symmetric second-rank tensors (strains). -/
def strainChar (g : Matrix n n ℝ) : ℝ := (g.trace ^ 2 + (g * g).trace) / 2
```

This is $\chi(g)$, the character of the symmetric second-rank tensors.

```lean
/-- The matrix that symmetrizes a second-rank tensor and rotates it by `g`. -/
def strainRep (g : Matrix n n ℝ) : Matrix (n × n) (n × n) ℝ :=
  (1 / 2 : ℝ) • (g ⊗ₖ g + (g ⊗ₖ g).submatrix id Prod.swap)
```

Write $K(g)$ for `strainRep g`. Its entries are

$$K(g)_{(ij)(kl)}=\tfrac12\,(g_{ik}g_{jl}+g_{il}g_{jk}).$$

Since $K(1)$ is the symmetrizer, $K$ is a representation in the textbook sense when it acts on symmetric tensors.

```lean
/-- The map `C ↦ K (C + Cᵀ) Kᵀ / 2`, which symmetrizes `C` and transforms both its indices
by `K`. -/
def symmetricSquare {N : Type*} [Fintype N] (K : Matrix N N ℝ) :
    Matrix N N ℝ →ₗ[ℝ] Matrix N N ℝ where
  toFun C := (1 / 2 : ℝ) • (K * (C + Cᵀ) * Kᵀ)
  map_add' A B := by
    simp only [Matrix.transpose_add, Matrix.mul_add, Matrix.add_mul]
    module
  map_smul' c A := by
    simp only [Matrix.transpose_smul, Matrix.mul_add, Matrix.add_mul, Matrix.mul_smul,
      Matrix.smul_mul, RingHom.id_apply]
    module
```

For any square matrix $K$, call this map $S_K(C)=\tfrac12K(C+C^T)K^T$. It makes $C$ symmetric and then transforms both of its labels.

```lean
/-- In components, `C'_ijkl = ∑ g_ia g_jb g_kc g_ld C_abcd`. -/
theorem rotate_apply (g : Matrix n n ℝ) (C : Matrix (n × n) (n × n) ℝ) (i j k l : n) :
    rotate g C (i, j) (k, l) =
      ∑ a, ∑ b, ∑ c, ∑ d, g i a * g j b * g k c * g l d * C (a, b) (c, d) := by
  change ((g ⊗ₖ g) * C * (g ⊗ₖ g)ᵀ) (i, j) (k, l) = _
  rw [Matrix.mul_assoc]
  simp only [Matrix.mul_apply, Fintype.sum_prod_type, Finset.mul_sum,
    Matrix.kroneckerMap_apply, Matrix.transpose_apply]
  refine Finset.sum_congr rfl fun a _ => Finset.sum_congr rfl fun b _ =>
    Finset.sum_congr rfl fun c _ => Finset.sum_congr rfl fun d _ => ?_
  ring
```

This is the usual component formula,

$$C'_{ijkl}=\sum_{abcd}g_{ia}g_{jb}g_{kc}g_{ld}\,C_{abcd}.$$

The proof expands the matrix products and compares them term by term.

```lean
omit [Fintype n] in
/-- The output of `strainRep g` is a symmetric second-rank tensor. -/
theorem strainRep_symm (g : Matrix n n ℝ) (i j : n) :
    strainRep g (i, j) = strainRep g (j, i) := by
  funext q
  obtain ⟨k, l⟩ := q
  simp only [strainRep, Matrix.smul_apply, Matrix.add_apply, Matrix.submatrix_apply,
    Matrix.kroneckerMap_apply, id_eq, Prod.swap_prod_mk, smul_eq_mul]
  ring
```

Exchanging $i$ and $j$ in $K(g)_{(ij)(kl)}$ exchanges its two terms, so the rows $(i,j)$ and $(j,i)$ are equal.

```lean
/-- Rotating by `h` after symmetrizing and rotating by `g` is the same as symmetrizing and
rotating by `h * g`. -/
theorem kronecker_mul_strainRep (h g : Matrix n n ℝ) :
    (h ⊗ₖ h) * strainRep g = strainRep (h * g) := by
  have e : (h ⊗ₖ h) * (g ⊗ₖ g).submatrix id Prod.swap =
      ((h ⊗ₖ h) * (g ⊗ₖ g)).submatrix id Prod.swap := by
    ext p q
    rfl
  rw [strainRep, strainRep, Matrix.mul_smul, Matrix.mul_add, e, Matrix.mul_kronecker_mul]
```

In symbols, $(h\otimes h)K(g)=K(hg)$. The first term of $K(g)$ obeys $(h\otimes h)(g\otimes g)=(hg)\otimes(hg)$. The second is the same matrix with its column labels swapped, and multiplication from the left does not disturb that swap; this is the step `e`.

```lean
/-- On tensors symmetric in their first index pair, `strainRep g` acts as the plain rotation
of that pair. -/
theorem strainRep_mul_of_symm (g : Matrix n n ℝ) (C : Matrix (n × n) (n × n) ℝ)
    (hC : ∀ i j q, C (i, j) q = C (j, i) q) : strainRep g * C = (g ⊗ₖ g) * C := by
  have h : (g ⊗ₖ g).submatrix id Prod.swap * C = (g ⊗ₖ g) * C := by
    ext p q
    rw [Matrix.mul_apply, Matrix.mul_apply]
    refine Fintype.sum_equiv (Equiv.prodComm n n) _ _ fun x => ?_
    obtain ⟨a, b⟩ := x
    exact congrArg (fun t => (g ⊗ₖ g) p (b, a) * t) (hC a b q)
  rw [strainRep, Matrix.smul_mul, Matrix.add_mul, h]
  module
```

Let $C_{(kl)q}=C_{(lk)q}$, where $q$ is any column label. Renaming $k\leftrightarrow l$ gives

$$\sum_{kl}g_{il}g_{jk}C_{(kl)q}=\sum_{kl}g_{ik}g_{jl}C_{(lk)q}=\sum_{kl}g_{ik}g_{jl}C_{(kl)q}.$$

The two halves of $K(g)C$ are therefore equal, and $K(g)C=(g\otimes g)C$. In Lean, `Fintype.sum_equiv` does the renaming.

## Two traces

```lean
/-- The trace of `strainRep g` is the strain character `χ(g)`. -/
theorem trace_strainRep (g : Matrix n n ℝ) : (strainRep g).trace = strainChar g := by
  have h : ((g ⊗ₖ g).submatrix id Prod.swap).trace = (g * g).trace := by
    simp [Matrix.trace, Matrix.mul_apply, Fintype.sum_prod_type]
  rw [strainRep, Matrix.trace_smul, Matrix.trace_add, h, Matrix.trace_kronecker, strainChar,
    smul_eq_mul]
  ring
```

Setting the row label equal to the column label and summing gives

$$\operatorname{tr}K(g)=\tfrac12\sum_{ij}(g_{ii}g_{jj}+g_{ij}g_{ji})=\chi(g).$$

```lean
/-- The map `C ↦ K (C + Cᵀ) Kᵀ / 2` has trace `(tr(K)² + tr(K²))/2`. -/
theorem trace_symmetricSquare {N : Type*} [Fintype N] [DecidableEq N] (K : Matrix N N ℝ) :
    LinearMap.trace ℝ _ (symmetricSquare K) = (K.trace ^ 2 + (K * K).trace) / 2 := by
  -- matrix entries as coordinates
  let e : Matrix N N ℝ ≃ₗ[ℝ] (N × N → ℝ) :=
    { toFun := fun X p => X p.1 p.2
      invFun := fun v => Matrix.of fun i j => v (i, j)
      map_add' := fun _ _ => rfl
      map_smul' := fun _ _ => rfl
      left_inv := fun _ => rfl
      right_inv := fun _ => rfl }
  let b := Module.Basis.ofEquivFun e
  have hb : ∀ p q, b (p, q) = Matrix.single p q 1 := by
    intro p q
    rw [Module.Basis.coe_ofEquivFun]
    ext a c
    change (Pi.single (p, q) (1 : ℝ) : N × N → ℝ) (a, c) = _
    simp [Pi.single_apply, Matrix.single, eq_comm]
  have hK : ∀ a c p q : N,
      (K * Matrix.single a c (1 : ℝ) * Kᵀ : Matrix N N ℝ) p q = K p a * K q c := by
    intro a c p q
    simp [Matrix.mul_apply, Matrix.single, ite_and]
  have hd : ∀ p q, LinearMap.toMatrix b b (symmetricSquare K) (p, q) (p, q) =
      1 / 2 * (K p p * K q q + K p q * K q p) := by
    intro p q
    rw [LinearMap.toMatrix_apply, hb]
    change ((1 / 2 : ℝ) • (K * (Matrix.single p q (1 : ℝ) +
      (Matrix.single p q (1 : ℝ))ᵀ) * Kᵀ) : Matrix N N ℝ) p q = _
    rw [Matrix.transpose_single, Matrix.mul_add, Matrix.add_mul, Matrix.smul_apply,
      Matrix.add_apply, hK, hK, smul_eq_mul]
  rw [LinearMap.trace_eq_matrix_trace ℝ b]
  simp only [Matrix.trace, Matrix.diag_apply, Fintype.sum_prod_type, hd, Matrix.mul_apply,
    ← Finset.mul_sum, Finset.sum_add_distrib, sq, Finset.sum_mul]
  ring
```

Take as basis the matrices $E_{pq}$ with a single entry 1 at position $(p,q)$. Since $(KE_{ac}K^T)_{pq}=K_{pa}K_{qc}$, the coefficient of $E_{pq}$ in $S_K(E_{pq})$ is $\tfrac12(K_{pp}K_{qq}+K_{pq}K_{qp})$. Summing over $p$ and $q$,

$$\operatorname{tr}S_K=\tfrac12\left[(\operatorname{tr}K)^2+\operatorname{tr}(K^2)\right].$$

In the code, `hb` identifies the basis, `hK` is the product formula and `hd` is the diagonal coefficient.

## The dimension as the trace of a projection

```lean
/-- The number of independent elastic constants: for a finite group acting by real matrices
`D g`, the invariant elastic tensors form a space whose dimension is the group average of
`(χ(g)² + χ(g²))/2`. -/
theorem finrank_invariantTensors [DecidableEq n] {G : Type*} [Group G] [Fintype G]
    (D : G →* Matrix n n ℝ) :
    (Module.finrank ℝ (invariantTensors D) : ℝ) =
      (Fintype.card G : ℝ)⁻¹ *
        ∑ g, (strainChar (D g) ^ 2 + strainChar (D g * D g)) / 2 := by
  have hcard : (Fintype.card G : ℝ) ≠ 0 := Nat.cast_ne_zero.mpr Fintype.card_ne_zero
  let t : G → Matrix (n × n) (n × n) ℝ →ₗ[ℝ] Matrix (n × n) (n × n) ℝ :=
    fun g => symmetricSquare (strainRep (D g))
  have hproj : LinearMap.IsProj (invariantTensors D)
      ((Fintype.card G : ℝ)⁻¹ • ∑ g, t g) := by
    constructor
    · intro C
      rw [LinearMap.smul_apply, LinearMap.sum_apply]
      refine Submodule.smul_mem _ _ ⟨Submodule.sum_mem _ fun g _ => ?_, fun h => ?_⟩
      · -- each term has the minor and major symmetries
        have hT : (t g C)ᵀ = t g C := by
          change ((1 / 2 : ℝ) • (strainRep (D g) * (C + Cᵀ) * (strainRep (D g))ᵀ))ᵀ =
            (1 / 2 : ℝ) • (strainRep (D g) * (C + Cᵀ) * (strainRep (D g))ᵀ)
          simp only [Matrix.transpose_smul, Matrix.transpose_mul, Matrix.transpose_add,
            Matrix.transpose_transpose, Matrix.mul_assoc, add_comm]
        have major : ∀ p q, t g C p q = t g C q p := fun p q =>
          (congrFun (congrFun hT p) q).symm
        have minor : ∀ i j q, t g C (i, j) q = t g C (j, i) q := by
          intro i j q
          change (1 / 2 : ℝ) * (strainRep (D g) * (C + Cᵀ) * (strainRep (D g))ᵀ) (i, j) q =
            (1 / 2 : ℝ) * (strainRep (D g) * (C + Cᵀ) * (strainRep (D g))ᵀ) (j, i) q
          rw [Matrix.mul_assoc, Matrix.mul_apply, Matrix.mul_apply, strainRep_symm]
        exact fun i j k l => ⟨minor i j _,
          by rw [major, minor, major], major _ _⟩
      · -- a group operation only relabels the terms of the sum
        have hs : ∀ g, rotate (D h) (t g C) = t (h * g) C := by
          intro g
          change (D h ⊗ₖ D h) * ((1 / 2 : ℝ) •
            (strainRep (D g) * (C + Cᵀ) * (strainRep (D g))ᵀ)) * (D h ⊗ₖ D h)ᵀ =
            (1 / 2 : ℝ) • (strainRep (D (h * g)) * (C + Cᵀ) * (strainRep (D (h * g)))ᵀ)
          rw [map_mul, ← kronecker_mul_strainRep, Matrix.transpose_mul]
          simp only [Matrix.mul_smul, Matrix.smul_mul, Matrix.mul_assoc]
        rw [map_sum, Finset.sum_congr rfl fun g _ => hs g]
        exact Equiv.sum_comp (Equiv.mulLeft h) fun g => t g C
    · -- an invariant tensor is fixed by every term
      intro C hC
      have hT : Cᵀ = C := by
        ext p q
        exact (hC.1 q.1 q.2 p.1 p.2).2.2
      have ht : ∀ g, t g C = C := by
        intro g
        have h1 := strainRep_mul_of_symm (D g) C fun i j q => (hC.1 i j q.1 q.2).1
        have h2 : C * (strainRep (D g))ᵀ = C * (D g ⊗ₖ D g)ᵀ := by
          have h3 := congrArg Matrix.transpose h1
          rwa [Matrix.transpose_mul, Matrix.transpose_mul, hT] at h3
        have h4 : (D g ⊗ₖ D g) * C * (D g ⊗ₖ D g)ᵀ = C := hC.2 g
        change (1 / 2 : ℝ) • (strainRep (D g) * (C + Cᵀ) * (strainRep (D g))ᵀ) = C
        rw [hT, Matrix.mul_add, Matrix.add_mul, h1, Matrix.mul_assoc, h2,
          ← Matrix.mul_assoc, h4]
        module
      rw [LinearMap.smul_apply, LinearMap.sum_apply, Finset.sum_congr rfl fun g _ => ht g,
        Finset.sum_const, Finset.card_univ, ← Nat.cast_smul_eq_nsmul ℝ, smul_smul,
        inv_mul_cancel₀ hcard, one_smul]
  -- the dimension is the trace of the projection
  rw [← hproj.trace, map_smul, map_sum, smul_eq_mul]
  congr 1
  refine Finset.sum_congr rfl fun g _ => ?_
  rw [trace_symmetricSquare, strainRep_mul_of_symm _ _ fun i j q =>
    congrFun (strainRep_symm (D g) i j) q, kronecker_mul_strainRep, trace_strainRep,
    trace_strainRep]
```

`Module.finrank` is the dimension, read here as a real number so that it can equal the average on the right. The theorem holds for any finite group acting by real matrices, in any finite dimension.

Write $T_g=S_{K(D(g))}$ and $P=\frac1{|G|}\sum_gT_g$. The statement `hproj` says that $P$ is a projection onto the invariant elastic tensors. It has three parts.

- **Symmetry.** $T_g(C)$ equals its own transpose, which is the major symmetry. The equal rows of $K$ give the first minor symmetry, and the two together give the second.
- **Invariance.** Because $(D(h)\otimes D(h))K(D(g))=K(D(hg))$, rotating $T_g(C)$ by $D(h)$ gives $T_{hg}(C)$. As $g$ runs through the group, so does $hg$, and the sum is unchanged.
- **Fixed tensors.** If $C$ is already invariant and elastic, then $C^T=C$, and $K(D(g))$ acts on it as $D(g)\otimes D(g)$. Hence $T_g(C)=K(D(g))\,C\,K(D(g))^T=C$ for every $g$, and $P(C)=C$.

In a basis adapted to a projection, its matrix has a 1 on the diagonal for each dimension of the range and 0 elsewhere, so its trace is the dimension sought. It remains to find $\operatorname{tr}T_g$. The rows of $K(D(g))$ are symmetric, so

$$K(D(g))^2=(D(g)\otimes D(g))\,K(D(g))=K(D(g)^2).$$

With the two trace formulas this gives

$$\operatorname{tr}T_g=\tfrac12\left[\chi(D(g))^2+\chi(D(g)^2)\right],$$

and averaging over the group completes the proof.

```lean
/-- For a finite group of orthogonal 3x3 matrices, the number of independent elastic constants
is the group average of `(χ(g)² + χ(g²))/2`. -/
theorem finrank_pointGroup (G : Subgroup (Matrix.orthogonalGroup (Fin 3) ℝ)) [Fintype G] :
    (Module.finrank ℝ (invariantTensors
      ((Matrix.orthogonalGroup (Fin 3) ℝ).subtype.comp G.subtype)) : ℝ) =
      (Fintype.card G : ℝ)⁻¹ *
        ∑ g : G, (strainChar g.1.1 ^ 2 + strainChar (g.1.1 * g.1.1)) / 2 :=
  finrank_invariantTensors _
```

This is the formula from the opening. `G` is a finite subgroup of the orthogonal $3\times3$ matrices, so mirrors and inversion are allowed, and `g.1.1` is the matrix of the element `g`. The proof applies the general theorem to the inclusion of `G` in the matrices.

## Three perpendicular twofold axes

```lean
/-- The identity and the three twofold rotations about the coordinate axes, written as
`diag(u, v, uv)` with signs `u` and `v`. -/
def twofoldAxes : ℤˣ × ℤˣ →* Matrix (Fin 3) (Fin 3) ℝ where
  toFun s := Matrix.diagonal ![((s.1 : ℤ) : ℝ), ((s.2 : ℤ) : ℝ), ((s.1 : ℤ) : ℝ) * ((s.2 : ℤ) : ℝ)]
  map_one' := by
    rw [← Matrix.diagonal_one]
    congr 1
    ext i
    fin_cases i <;> simp
  map_mul' s r := by
    rw [Matrix.diagonal_mul_diagonal]
    congr 1
    ext i
    fin_cases i <;> simp
    ring
```

`ℤˣ` consists of the signs $1$ and $-1$. The four sign pairs $(u,v)$ give the matrices $\operatorname{diag}(u,v,uv)$: the identity and the half-turns about the three coordinate axes.

```lean
/-- The elastic tensors invariant under the four-element group `twofoldAxes` (the identity and the
half-turns about the three coordinate axes) form a space of dimension nine. -/
theorem finrank_twofoldAxes : Module.finrank ℝ (invariantTensors twofoldAxes) = 9 := by
  have h := finrank_invariantTensors twofoldAxes
  have hu : (Finset.univ : Finset ℤˣ) = {1, -1} := by decide
  have hc : Fintype.card (ℤˣ × ℤˣ) = 4 := by decide
  have hne : (1 : ℤˣ) ≠ -1 := by decide
  have h2 : ∀ a b c : ℝ, ![a, b, c] 2 = c := fun _ _ _ => rfl
  -- the identity contributes 21 and each twofold rotation contributes 5
  have hs : ∑ g, (strainChar (twofoldAxes g) ^ 2 +
      strainChar (twofoldAxes g * twofoldAxes g)) / 2 = 36 := by
    rw [Fintype.sum_prod_type]
    simp only [hu, Finset.sum_pair hne]
    simp only [twofoldAxes, MonoidHom.coe_mk, OneHom.coe_mk, strainChar,
      Matrix.diagonal_mul_diagonal, Matrix.trace_diagonal, Fin.sum_univ_three]
    norm_num [h2]
  rw [hs, hc] at h
  have h9 : (Module.finrank ℝ (invariantTensors twofoldAxes) : ℝ) = 9 := by
    rw [h]
    norm_num
  exact_mod_cast h9

end

end ElasticConstantCount
```

For the identity, $\operatorname{tr}g=3$ and $\chi=(9+3)/2=6$, so its term is $(36+6)/2=21$. A half-turn has $\operatorname{tr}g=-1$ and $g^2=1$. Hence $\chi(g)=(1+3)/2=2$ and $\chi(g^2)=6$, and its term is $(4+6)/2=5$. The average is $(21+3\cdot5)/4=9$. The proof evaluates the same sum, 36, in `hs` and divides by the group order.

The rotation group of the tetrahedron, which describes one of the cubic crystal classes, adds eight threefold rotations to these four operations. A threefold rotation has trace $1+2\cos120^\circ=0$, and so does its square, so $\chi(g)=0$. Its fourth power is again a threefold rotation, so $\chi(g^2)=0$ as well. The sum stays at 36 while the group order rises to 12, which leaves $36/12=3$ constants, the familiar $C_{11}$, $C_{12}$ and $C_{44}$.

```lean
#print axioms ElasticConstantCount.rotate_apply
-- 'ElasticConstantCount.rotate_apply' depends on axioms: [propext, Classical.choice, Quot.sound]
#print axioms ElasticConstantCount.finrank_pointGroup
-- 'ElasticConstantCount.finrank_pointGroup' depends on axioms: [propext, Classical.choice, Quot.sound]
#print axioms ElasticConstantCount.finrank_twofoldAxes
-- 'ElasticConstantCount.finrank_twofoldAxes' depends on axioms: [propext, Classical.choice, Quot.sound]
```
